import Mathlib

/-!
# Sensitivity of the inferred band gap and Kane parameter to electron energy and heavy-hole overlap

In a model of the semiconductor HgCdTe with isotropic bands, infinite spin–orbit splitting and no free-electron or remote-band terms, the gap and the Kane parameter are inferred from one conduction-electron state. Its wavevector has magnitude q and is perpendicular to the heavy-hole wavevector. Its kinetic energy, measured from the conduction-band edge, is u. The squared overlap of its cell-periodic function with those of the heavy holes, summed over the heavy-hole doublet, is v. G is the band gap, and Q2 is the square P² of the Kane parameter P = (ħ/m₀)|⟨S|pₓ|X⟩|. The premises are the model's relations G = u(3/(4v) − 2) and Q2 = 3u(u + G)/(2q²).
-/

open Real

namespace SensitivityOfTheInferredBandGap

/-- At fixed overlap v, the derivative of the inferred band gap with respect to the electron's kinetic energy u is G/u. -/
theorem deriv_gap_wrt_kinetic_energy (u v G : ℝ) (hu : 0 < u) (hv : 0 < v) (eG : G = u * (3 / (4 * v) - 2)) :
    deriv (fun u ↦ u * (3 / (4 * v) - 2)) u = G / u := by
  subst eG
  have hder : HasDerivAt (fun u ↦ u * (3 / (4 * v) - 2)) _ u :=
    (hasDerivAt_id' _).mul_const (3 / (4 * v) - 2)
  rw [hder.deriv]
  field_simp

/-- At fixed kinetic energy u, the derivative of the inferred band gap with respect to the squared overlap v is −(G + 2u)/v. -/
theorem deriv_gap_wrt_overlap (u v G : ℝ) (hu : 0 < u) (hv : 0 < v) (eG : G = u * (3 / (4 * v) - 2)) :
    deriv (fun v ↦ u * (3 / (4 * v) - 2)) v = (-(G + 2 * u)) / v := by
  subst eG
  have hder : HasDerivAt (fun v ↦ u * (3 / (4 * v) - 2)) _ v :=
    (((hasDerivAt_const _ 3).fun_div ((hasDerivAt_id' _).const_mul 4) (by positivity)).sub_const 2).const_mul u
  rw [hder.deriv]
  ring

/-- At fixed kinetic energy u and wavevector q, the logarithmic derivative of the Kane parameter with respect to the squared overlap, d ln P/d ln v, is −(G + 2u)/(2(G + u)). It is expressed through the square of P, as v·(dP²/dv)/(2P²). -/
theorem log_deriv_kane_parameter_wrt_overlap (q u v G Q2 : ℝ) (hq : 0 < q) (hu : 0 < u) (hv : 0 < v) (hne : 2 * Q2 ≠ 0)
    (hne1 : 2 * (G + u) ≠ 0) (eG : G = u * (3 / (4 * v) - 2))
    (eQ2 : Q2 = 3 * u * (u + G) / (2 * q ^ 2)) :
    v * deriv (fun v ↦ 3 * u * (u + u * (3 / (4 * v) - 2)) / (2 * q ^ 2)) v / (2 * Q2) = (-(G + 2 * u)) / (2 * (G + u)) := by
  subst eQ2 eG
  have hder : HasDerivAt (fun v ↦ 3 * u * (u + u * (3 / (4 * v) - 2)) / (2 * q ^ 2)) _ v :=
    ((((((hasDerivAt_const _ 3).fun_div ((hasDerivAt_id' _).const_mul 4) (by positivity)).sub_const 2).const_mul u).const_add u).const_mul (3 * u)).div_const (2 * q ^ 2)
  rw [hder.deriv]
  grind

end SensitivityOfTheInferredBandGap
